import Mathlib

/-!
# Formation free energies of cobalt silicides: stability margin, enthalpy, entropy and their errors

Formation free energies of cobalt silicides, per mole of Co, are inferred from deposition boundaries in equilibrium with SiH₄ and H₂. G1, G2, G3 are the free energies of any three consecutive phases of increasing Si/Co ratio; da and db are the ratio's increments from first to second and second to third.

For one phase, the free energy at temperature T is H0 − T·S0, with constant formation enthalpy H0 and entropy S0. Values ga, gb at distinct absolute temperatures t1, t2 give the enthalpy estimate (t2·ga − t1·gb)/(t2 − t1) and entropy estimate (ga − gb)/(t2 − t1). The errors of ga and gb are independent, with standard deviations κ·t1 and κ·t2 for a common constant κ.

If the film is at T + tau while the readings are evaluated at T, the inferred free energy is T·(H0 − (T + tau)·S0)/(T + tau).
-/

open Real

namespace FormationFreeEnergiesOfCobaltSilicides

/-- The free energy needed to decompose the middle phase into its two neighbours equals da·db/(da + db) times the chord slope to the silicon-richer neighbour minus the chord slope to the silicon-poorer one. -/
theorem decomposition_margin_eq_weighted_slope_difference (G1 G2 G3 da db : ℝ) (hda : 0 < da) (hdb : 0 < db) :
    (db * G1 + da * G3) / (da + db) - G2 = da * db / (da + db) * ((G3 - G2) / db - (G2 - G1) / da) := by
  field_simp
  ring

/-- Applied to the free energies H0 − t1·S0 and H0 − t2·S0, the enthalpy estimate returns H0. -/
theorem two_temperature_estimate_recovers_enthalpy (t1 t2 H0 S0 : ℝ) (ht1 : 0 < t1) (ht2 : 0 < t2) (hne : t2 - t1 ≠ 0) :
    (t2 * (H0 - t1 * S0) - t1 * (H0 - t2 * S0)) / (t2 - t1) = H0 := by
  field_simp
  ring

/-- Applied to the free energies H0 − t1·S0 and H0 − t2·S0, the entropy estimate returns S0. -/
theorem two_temperature_estimate_recovers_entropy (t1 t2 H0 S0 : ℝ) (ht1 : 0 < t1) (ht2 : 0 < t2) (hne : t2 - t1 ≠ 0) :
    (H0 - t1 * S0 - (H0 - t2 * S0)) / (t2 - t1) = S0 := by
  field_simp
  ring

/-- The squared derivatives of the enthalpy estimate with respect to ga and gb, weighted by t1² and t2², sum to 2·t1²·t2²/(t2 − t1)². This sum is the propagated variance of the enthalpy divided by κ². -/
theorem enthalpy_estimate_variance_factor (t1 t2 ga gb : ℝ) (ht1 : 0 < t1) (ht2 : 0 < t2) (hne : t2 - t1 ≠ 0)
    (hne1 : (t2 - t1) ^ 2 ≠ 0) :
    (deriv (fun ga ↦ (t2 * ga - t1 * gb) / (t2 - t1)) ga) ^ 2 * t1 ^ 2 + (deriv (fun gb ↦ (t2 * ga - t1 * gb) / (t2 - t1)) gb) ^ 2 * t2 ^ 2 = 2 * t1 ^ 2 * t2 ^ 2 / (t2 - t1) ^ 2 := by
  have hder1 : HasDerivAt (fun ga ↦ (t2 * ga - t1 * gb) / (t2 - t1)) _ ga :=
    (((hasDerivAt_id' _).const_mul t2).sub_const (t1 * gb)).div_const (t2 - t1)
  have hder2 : HasDerivAt (fun gb ↦ (t2 * ga - t1 * gb) / (t2 - t1)) _ gb :=
    (((hasDerivAt_id' _).const_mul t1).const_sub (t2 * ga)).div_const (t2 - t1)
  rw [hder1.deriv, hder2.deriv]
  field_simp
  ring

/-- The squared derivatives of the entropy estimate with respect to ga and gb, weighted by t1² and t2², sum to (t1² + t2²)/(t2 − t1)². This sum is the propagated variance of the entropy divided by κ². -/
theorem entropy_estimate_variance_factor (t1 t2 ga gb : ℝ) (ht1 : 0 < t1) (ht2 : 0 < t2) (hne : t2 - t1 ≠ 0)
    (hne1 : (t2 - t1) ^ 2 ≠ 0) :
    (deriv (fun ga ↦ (ga - gb) / (t2 - t1)) ga) ^ 2 * t1 ^ 2 + (deriv (fun gb ↦ (ga - gb) / (t2 - t1)) gb) ^ 2 * t2 ^ 2 = (t1 ^ 2 + t2 ^ 2) / (t2 - t1) ^ 2 := by
  have hder1 : HasDerivAt (fun ga ↦ (ga - gb) / (t2 - t1)) _ ga :=
    ((hasDerivAt_id' _).sub_const gb).div_const (t2 - t1)
  have hder2 : HasDerivAt (fun gb ↦ (ga - gb) / (t2 - t1)) _ gb :=
    ((hasDerivAt_id' _).const_sub ga).div_const (t2 - t1)
  rw [hder1.deriv, hder2.deriv]
  field_simp

/-- The products of the derivatives of the enthalpy and entropy estimates, taken with respect to ga and to gb and weighted by t1² and t2², sum to t1·t2·(t1 + t2)/(t2 − t1)². This sum is the propagated covariance of enthalpy and entropy divided by κ². -/
theorem enthalpy_entropy_covariance_factor (t1 t2 ga gb : ℝ) (ht1 : 0 < t1) (ht2 : 0 < t2) (hne : t2 - t1 ≠ 0)
    (hne1 : (t2 - t1) ^ 2 ≠ 0) :
    deriv (fun ga ↦ (t2 * ga - t1 * gb) / (t2 - t1)) ga * deriv (fun ga ↦ (ga - gb) / (t2 - t1)) ga * t1 ^ 2 + deriv (fun gb ↦ (t2 * ga - t1 * gb) / (t2 - t1)) gb * deriv (fun gb ↦ (ga - gb) / (t2 - t1)) gb * t2 ^ 2 = t1 * t2 * (t1 + t2) / (t2 - t1) ^ 2 := by
  have hder1 : HasDerivAt (fun ga ↦ (t2 * ga - t1 * gb) / (t2 - t1)) _ ga :=
    (((hasDerivAt_id' _).const_mul t2).sub_const (t1 * gb)).div_const (t2 - t1)
  have hder2 : HasDerivAt (fun ga ↦ (ga - gb) / (t2 - t1)) _ ga :=
    ((hasDerivAt_id' _).sub_const gb).div_const (t2 - t1)
  have hder3 : HasDerivAt (fun gb ↦ (t2 * ga - t1 * gb) / (t2 - t1)) _ gb :=
    (((hasDerivAt_id' _).const_mul t1).const_sub (t2 * ga)).div_const (t2 - t1)
  have hder4 : HasDerivAt (fun gb ↦ (ga - gb) / (t2 - t1)) _ gb :=
    ((hasDerivAt_id' _).const_sub ga).div_const (t2 - t1)
  rw [hder1.deriv, hder2.deriv, hder3.deriv, hder4.deriv]
  field_simp

/-- The derivative of the free energy inferred at nominal temperature t1 with respect to the temperature offset tau is −H0/t1 at tau = 0. -/
theorem free_energy_sensitivity_to_temperature_offset (t1 H0 S0 : ℝ) (ht1 : 0 < t1) (hne : t1 + 0 ≠ 0) :
    deriv (fun tau ↦ t1 * (H0 - (t1 + tau) * S0) / (t1 + tau)) 0 = (-H0) / t1 := by
  have hder : HasDerivAt (fun tau ↦ t1 * (H0 - (t1 + tau) * S0) / (t1 + tau)) _ 0 :=
    (((((hasDerivAt_id' _).const_add t1).mul_const S0).const_sub H0).const_mul t1).fun_div ((hasDerivAt_id' _).const_add t1) (by positivity)
  rw [hder.deriv]
  field_simp
  ring

/-- When both temperatures have the same offset tau, the derivative of the enthalpy estimate with respect to tau is −H0·(1/t1 + 1/t2) at tau = 0. -/
theorem enthalpy_sensitivity_to_common_temperature_offset (t1 t2 H0 S0 : ℝ) (ht1 : 0 < t1) (ht2 : 0 < t2) (hne : t2 - t1 ≠ 0) (hne1 : t1 + 0 ≠ 0)
    (hne2 : t2 + 0 ≠ 0) :
    deriv (fun tau ↦ (t2 * (t1 * (H0 - (t1 + tau) * S0) / (t1 + tau)) - t1 * (t2 * (H0 - (t2 + tau) * S0) / (t2 + tau))) / (t2 - t1)) 0 = (-H0) * (1 / t1 + 1 / t2) := by
  have hder : HasDerivAt (fun tau ↦ (t2 * (t1 * (H0 - (t1 + tau) * S0) / (t1 + tau)) - t1 * (t2 * (H0 - (t2 + tau) * S0) / (t2 + tau))) / (t2 - t1)) _ 0 :=
    ((((((((hasDerivAt_id' _).const_add t1).mul_const S0).const_sub H0).const_mul t1).fun_div ((hasDerivAt_id' _).const_add t1) (by positivity)).const_mul t2).fun_sub (((((((hasDerivAt_id' _).const_add t2).mul_const S0).const_sub H0).const_mul t2).fun_div ((hasDerivAt_id' _).const_add t2) (by positivity)).const_mul t1)).div_const (t2 - t1)
  rw [hder.deriv]
  field_simp
  ring

/-- When both temperatures have the same offset tau, the derivative of the entropy estimate with respect to tau is −H0/(t1·t2) at tau = 0. -/
theorem entropy_sensitivity_to_common_temperature_offset (t1 t2 H0 S0 : ℝ) (ht1 : 0 < t1) (ht2 : 0 < t2) (hne : t2 - t1 ≠ 0) (hne1 : t1 + 0 ≠ 0)
    (hne2 : t2 + 0 ≠ 0) :
    deriv (fun tau ↦ (t1 * (H0 - (t1 + tau) * S0) / (t1 + tau) - t2 * (H0 - (t2 + tau) * S0) / (t2 + tau)) / (t2 - t1)) 0 = (-H0) / (t1 * t2) := by
  have hder : HasDerivAt (fun tau ↦ (t1 * (H0 - (t1 + tau) * S0) / (t1 + tau) - t2 * (H0 - (t2 + tau) * S0) / (t2 + tau)) / (t2 - t1)) _ 0 :=
    (((((((hasDerivAt_id' _).const_add t1).mul_const S0).const_sub H0).const_mul t1).fun_div ((hasDerivAt_id' _).const_add t1) (by positivity)).fun_sub ((((((hasDerivAt_id' _).const_add t2).mul_const S0).const_sub H0).const_mul t2).fun_div ((hasDerivAt_id' _).const_add t2) (by positivity))).div_const (t2 - t1)
  rw [hder.deriv]
  field_simp
  ring

end FormationFreeEnergiesOfCobaltSilicides
